import Mathlib

/-!
# Pin force for first contact of a wafer resting on rim spacers

A circular wafer of radius Rs rests on spacers at its rim, at height Hh above a rigid flat wafer. It is modelled as a simply supported linear Kirchhoff plate with flexural rigidity Ds and in-plane Poisson ratio nu. It carries its weight, qs per unit area and Ws in total, and a downward point force Fs from a pin at its centre. Deflections are measured downward from the rim: wc at the centre, wr at distance r from the centre, and ss is the central sag under the weight alone. Fcs is the pin force at first contact, meaningful for Hh ≥ ss. The deflection formulas of this model are taken as given, and the theorems are algebraic identities between them, with Rs, Ds, nu, qs, Hh, Fs and r assumed positive. log is the natural logarithm.
-/

open Real

namespace PinForceForFirstContactOf

/-- At the pin force Fcs = 16π·Ds·(1 + nu)(Hh − ss)/[(3 + nu)·Rs²], the central deflection due to the pin plus the sag due to the weight equals the spacer height Hh. -/
theorem centre_deflection_at_contact_force_eq_spacer_height (Rs Ds qs nu Hh ss Fcs : ℝ) (hRs : 0 < Rs) (hDs : 0 < Ds) (hqs : 0 < qs) (hnu : 0 < nu)
    (hHh : 0 < Hh) (ess : ss = (5 + nu) * qs * Rs ^ 4 / (64 * (1 + nu) * Ds))
    (eFcs : Fcs = 16 * π * Ds * (1 + nu) * (Hh - ss) / ((3 + nu) * Rs ^ 2)) :
    (3 + nu) * Fcs * Rs ^ 2 / (16 * π * (1 + nu) * Ds) + (5 + nu) * qs * Rs ^ 4 / (64 * (1 + nu) * Ds) = Hh := by
  subst eFcs ess
  field_simp
  ring

/-- With the total weight Ws = π·Rs²·qs, the central deflection wc equals Fs·Rs²/(16π·Ds)·[2/(1 + nu) + 1] + Ws·Rs²/(64π·Ds)·[4/(1 + nu) + 1]. -/
theorem centre_deflection_in_terms_of_total_weight (Rs Ds Fs qs nu Ws ss wc : ℝ) (hRs : 0 < Rs) (hDs : 0 < Ds) (hFs : 0 < Fs) (hqs : 0 < qs)
    (hnu : 0 < nu) (eWs : Ws = π * Rs ^ 2 * qs)
    (ess : ss = (5 + nu) * qs * Rs ^ 4 / (64 * (1 + nu) * Ds))
    (ewc : wc = (3 + nu) * Fs * Rs ^ 2 / (16 * π * (1 + nu) * Ds) + ss) :
    Fs * Rs ^ 2 / (16 * π * Ds) * (2 / (1 + nu) + 1) + Ws * Rs ^ 2 / (64 * π * Ds) * (4 / (1 + nu) + 1) = wc := by
  subst ewc ess eWs
  field_simp
  ring

/-- The central deflection minus the deflection at radius r is the sum of a pin term, Fs·r²/(16π·Ds)·[(3 + nu)/(1 + nu) + 2·log(Rs/r)], and a weight term, qs·r²/(64·Ds)·[2(3 + nu)·Rs²/(1 + nu) − r²]. -/
theorem centre_deflection_minus_deflection_at_radius (r Rs Ds Fs qs nu ss wc wr : ℝ) (hr : 0 < r) (hRs : 0 < Rs) (hDs : 0 < Ds) (hFs : 0 < Fs)
    (hqs : 0 < qs) (hnu : 0 < nu) (ess : ss = (5 + nu) * qs * Rs ^ 4 / (64 * (1 + nu) * Ds))
    (ewc : wc = (3 + nu) * Fs * Rs ^ 2 / (16 * π * (1 + nu) * Ds) + ss)
    (ewr : wr = Fs / (16 * π * Ds) * ((3 + nu) * (Rs ^ 2 - r ^ 2) / (1 + nu) - 2 * r ^ 2 * log (Rs / r)) + qs / (64 * Ds) * (Rs ^ 2 - r ^ 2) * ((5 + nu) * Rs ^ 2 / (1 + nu) - r ^ 2)) :
    wc - wr = Fs * r ^ 2 / (16 * π * Ds) * ((3 + nu) / (1 + nu) + 2 * log (Rs / r)) + qs * r ^ 2 / (64 * Ds) * (2 * (3 + nu) * Rs ^ 2 / (1 + nu) - r ^ 2) := by
  subst ewr ewc ess
  field_simp
  ring

end PinForceForFirstContactOf
